import Mathlib

/-!
# Line-strength sums for the prolate symmetric top and the linear molecule

A rigid, field-free prolate symmetric top, without spin, has energies B·J(J+1) + (A−B)K² in frequency units, with rotational constants A and B; Bx denotes B. J is the initial angular momentum quantum number and K its projection on the symmetry axis, along which the dipole lies. A line strength is the squared matrix element of that axis's direction cosines, summed over laboratory axes and initial and final orientation quantum numbers M, M′.

The strengths sP, sQ and sR belong to transitions from J to J−1, J and J+1 at fixed K, with signed frequencies −2·Bx·J, 0 and 2·Bx·(J+1). Their formulas are taken as premises. Summed over K from −J to J, the upward strengths give (2J+1)(2J+3)/3. A linear molecule has only the K = 0 states, with upward strength J+1. The theorems are algebraic identities in real variables.
-/

open Real

namespace LineStrengthSumsForTheProlate

/-- For positive Bx, J and K, the strengths sR and sP, weighted by their signed frequencies 2·Bx·(J+1) and −2·Bx·J, add up to 2·Bx·(2J+1), independently of K. -/
theorem frequency_weighted_strength_sum (Bx J K sP sR : ℝ) (hBx : 0 < Bx) (hJ : 0 < J) (hK : 0 < K)
    (esP : sP = (J ^ 2 - K ^ 2) / J) (esR : sR = ((J + 1) ^ 2 - K ^ 2) / (J + 1)) :
    2 * Bx * (J + 1) * sR - 2 * Bx * J * sP = 2 * Bx * (2 * J + 1) := by
  subst esR esP
  field_simp
  ring

/-- For positive J, the linear molecule's upward strength J+1 falls short of the top's K-summed value (2J+1)(2J+3)/3 by J(4J+5)/3. -/
theorem linear_upward_strength_shortfall (J : ℝ) (hJ : 0 < J) :
    (2 * J + 1) * (2 * J + 3) / 3 - (J + 1) = J * (4 * J + 5) / 3 := by
  ring

end LineStrengthSumsForTheProlate
